import Mathlib

/-!
# Orbital gaps and the pseudo-Jahn–Teller inversion barrier of AH₃

In AH₃, Q is the signed distance of A from the hydrogen plane. Two fixed orthonormal orbitals a (a₂″) and b (a₁′), with one-electron levels 0 and d and coupling f·Q, hold n active electrons; core and nuclei contribute K0·Q²/2. The repulsion integrals are Jaa=(aa|aa), Jab=(aa|bb), X=(ab|ab).

Let pu and pb be the spin-up occupations of a and b, and pd the spin-down occupation of a (0 in the radical, 1 in the anion). The planar Hartree–Fock energy is d·pb + Jaa·pu·pd + (Jab−X)·pu·pb + Jab·pd·pb; its occupation derivatives are the orbital energies.

The ground-state energy, measured from the planar form, is taken as K0·Q²/2 + n(d/2−S), with S=√(d²/4+f²Q²); for n=2 this assumes equal Coulomb integrals and X=0. At the pyramidal minima, whose depth is the inversion barrier, S equals S0=n·f²/K0, exceeding d/2 by sx.
-/

open Real

namespace OrbitalGapsAndThePseudoJahn

/-- For the planar radical, with one electron in a, the derivative of the Hartree–Fock energy with respect to pb minus that with respect to pu, both at pu = 1 and pb = 0, gives the orbital gap d + Jab − X. -/
theorem radical_orbital_gap (d Jab X Jaa : ℝ) (hd : 0 < d) (hJab : 0 < Jab) (hX : 0 < X) (hJaa : 0 < Jaa) :
    deriv (fun pb ↦ d * pb + Jaa * 1 * 0 + (Jab - X) * 1 * pb + Jab * 0 * pb) 0 - deriv (fun pu ↦ d * 0 + Jaa * pu * 0 + (Jab - X) * pu * 0 + Jab * 0 * 0) 1 = d + Jab - X := by
  have hder1 : HasDerivAt (fun pb ↦ d * pb + Jaa * 1 * 0 + (Jab - X) * 1 * pb + Jab * 0 * pb) _ 0 :=
    ((((hasDerivAt_id' _).const_mul d).add_const (Jaa * 1 * 0)).fun_add ((hasDerivAt_id' _).const_mul ((Jab - X) * 1))).fun_add ((hasDerivAt_id' _).const_mul (Jab * 0))
  have hder2 : HasDerivAt (fun pu ↦ d * 0 + Jaa * pu * 0 + (Jab - X) * pu * 0 + Jab * 0 * 0) _ 1 :=
    (((((hasDerivAt_id' _).const_mul Jaa).mul_const 0).const_add (d * 0)).fun_add (((hasDerivAt_id' _).const_mul (Jab - X)).mul_const 0)).add_const (Jab * 0 * 0)
  rw [hder1.deriv, hder2.deriv]
  ring

/-- For the planar anion, with two electrons in a, the derivative of the Hartree–Fock energy with respect to pb minus that with respect to pu, both at pu = 1 and pb = 0, gives the orbital gap d + 2·Jab − X − Jaa. -/
theorem closed_shell_anion_orbital_gap (d Jab X Jaa : ℝ) (hd : 0 < d) (hJab : 0 < Jab) (hX : 0 < X) (hJaa : 0 < Jaa) :
    deriv (fun pb ↦ d * pb + Jaa * 1 * 1 + (Jab - X) * 1 * pb + Jab * 1 * pb) 0 - deriv (fun pu ↦ d * 0 + Jaa * pu * 1 + (Jab - X) * pu * 0 + Jab * 1 * 0) 1 = d + 2 * Jab - X - Jaa := by
  have hder1 : HasDerivAt (fun pb ↦ d * pb + Jaa * 1 * 1 + (Jab - X) * 1 * pb + Jab * 1 * pb) _ 0 :=
    ((((hasDerivAt_id' _).const_mul d).add_const (Jaa * 1 * 1)).fun_add ((hasDerivAt_id' _).const_mul ((Jab - X) * 1))).fun_add ((hasDerivAt_id' _).const_mul (Jab * 1))
  have hder2 : HasDerivAt (fun pu ↦ d * 0 + Jaa * pu * 1 + (Jab - X) * pu * 0 + Jab * 1 * 0) _ 1 :=
    (((((hasDerivAt_id' _).const_mul Jaa).mul_const 1).const_add (d * 0)).fun_add (((hasDerivAt_id' _).const_mul (Jab - X)).mul_const 0)).add_const (Jab * 1 * 0)
  rw [hder1.deriv, hder2.deriv]
  ring

/-- For S0 > d/2, the electronic energy gain (K0/f²)·S0·(S0 − d/2) minus the core energy cost (K0/(2f²))·(S0² − d²/4) equals (K0/(2f²))·(S0 − d/2)². -/
theorem barrier_expression_eq_square (f d K0 sx S0 : ℝ) (hf : 0 < f) (hd : 0 < d) (hK0 : 0 < K0) (hsx : 0 < sx)
    (eS0 : S0 = d / 2 + sx) :
    K0 / f ^ 2 * S0 * (S0 - d / 2) - K0 / (2 * f ^ 2) * (S0 ^ 2 - d ^ 2 / 4) = K0 / (2 * f ^ 2) * (S0 - d / 2) ^ 2 := by
  subst eS0
  ring

/-- The barrier expression (K0/(2f²))·(n·f²/K0 − d/2)² equals (f²/(2·K0))·(n − n_c)², where n_c stands for K0·d/(2f²). -/
theorem barrier_expression_in_electron_number (f d K0 n : ℝ) (hf : 0 < f) (hd : 0 < d) (hK0 : 0 < K0) (hn : 0 < n) :
    K0 / (2 * f ^ 2) * (n * f ^ 2 / K0 - d / 2) ^ 2 = f ^ 2 / (2 * K0) * (n - K0 * d / (2 * f ^ 2)) ^ 2 := by
  field_simp

end OrbitalGapsAndThePseudoJahn
